import Mathlib

/-!
# Energy of branched flux trees in a type-I superconducting slab

A type-I superconducting slab of thickness sd and critical field B_c lies in a weak perpendicular field sh·B_c. Flux crosses it in trees of normal tubes branching toward both faces. Energies are divided by e_c = B_c²/(2μ₀). A normal–superconducting wall costs e_c·sw per area, so sw is a length. bz and bp are the field's component along the slab normal and its transverse magnitude, divided by B_c.

A tree has trunk width sa and crown width sL. Trunks carry the field B_c, giving sh/sa² trees per area. An isolated tree's costs are assumed scaling estimates with geometric coefficients sA, sB, sC: sA·sw·sa·sd for walls, sB·sa²·sL²/sd for the transverse field, and sC·sa⁴/sL for the outside field. The lengths Xs = sA·sw·sd/sa, Ys = sB·sL²/sd and Zs = sC·sa²/sL are these costs per trunk cross-section sa². All quantities are taken positive.
-/

open Real

namespace EnergyOfBranchedFluxTreesIn

/-- The reduced energy density 1 + bz² + bp² of normal material, relative to the superconducting phase, equals the linear term 2·bz plus the squares (bz − 1)² and bp². -/
theorem normal_phase_energy_density_split (bz bp : ℝ) (hbz : 0 < bz) (hbp : 0 < bp) :
    1 + bz ^ 2 + bp ^ 2 = 2 * bz + (bz - 1) ^ 2 + bp ^ 2 := by
  ring

/-- The number of trees per area, sh/sa², times the sum of one isolated tree's wall, transverse-field and outside-field costs equals sh·(Xs + Ys + Zs). -/
theorem isolated_trees_energy_per_area (sa sL sd sw sh sA sB sC Xs Ys Zs : ℝ) (hsa : 0 < sa) (hsL : 0 < sL) (hsd : 0 < sd)
    (hsw : 0 < sw) (hsh : 0 < sh) (hsA : 0 < sA) (hsB : 0 < sB) (hsC : 0 < sC)
    (eXs : Xs = sA * sw * sd / sa) (eYs : Ys = sB * sL ^ 2 / sd)
    (eZs : Zs = sC * sa ^ 2 / sL) :
    sh / sa ^ 2 * (sA * sw * sa * sd + sB * sa ^ 2 * sL ^ 2 / sd + sC * sa ^ 4 / sL) = sh * (Xs + Ys + Zs) := by
  subst eZs eYs eXs
  field_simp

/-- The product Xs⁴·Ys·Zs² of the wall, transverse-field and outside-field terms equals sA⁴·sB·sC²·sw⁴·sd³, which depends on neither the trunk width sa nor the crown width sL. -/
theorem cost_product_independent_of_trunk_and_crown_widths (sa sL sd sw sA sB sC Xs Ys Zs : ℝ) (hsa : 0 < sa) (hsL : 0 < sL) (hsd : 0 < sd)
    (hsw : 0 < sw) (hsA : 0 < sA) (hsB : 0 < sB) (hsC : 0 < sC)
    (eXs : Xs = sA * sw * sd / sa) (eYs : Ys = sB * sL ^ 2 / sd)
    (eZs : Zs = sC * sa ^ 2 / sL) :
    Xs ^ 4 * Ys * Zs ^ 2 = sA ^ 4 * sB * sC ^ 2 * sw ^ 4 * sd ^ 3 := by
  subst eZs eYs eXs
  field_simp

end EnergyOfBranchedFluxTreesIn
